import Mathlib

/-!
# Two-magnon Raman scattering in a Néel antiferromagnet: rotated axes, broken-bond energy and the cubic operator

A Heisenberg antiferromagnet with Néel order has spin s, zz nearest neighbours per site and exchange constant Jx on every bond. On the square lattice, x and y are coordinates along the bonds, to which the symmetry labels refer; x′ = (x + y)/√2 and y′ = (y − x)/√2 run along the magnetic cell's edges.

The two-magnon peak is estimated from the Ising bond energy Jx·SᵢᶻSⱼᶻ, with two neighbouring spin projections changed from (s, −s) to (s − 1, −s + 1).

Light couples through the nearest-neighbour Fleury–Loudon operator. On the simple cubic lattice, this operator divided by its coupling constant is t1·Xs + t2·Ys + t3·Zs. Here Xs, Ys, Zs are the sums of Sᵢ·Sⱼ over bonds along each axis, represented by real numbers, and t1, t2, t3 are the products of the incoming and outgoing polarisation components along those axes.
-/

open Real

namespace TwoMagnonRamanScatteringInA

/-- The B1g basis function x² − y² of the bond axes equals −2x′y′ in the axes of the magnetic cell. -/
theorem b1g_function_in_magnetic_cell_axes (x y : ℝ) :
    (-2) * ((x + y) / √2) * ((y - x) / √2) = x ^ 2 - y ^ 2 := by
  field_simp
  rw [Real.sq_sqrt (by positivity)]
  ring

/-- The difference of squares x′² − y′² in the axes of the magnetic cell equals 2xy, the B2g basis function of the bond axes. -/
theorem magnetic_cell_difference_of_squares_is_b2g_function (x y : ℝ) :
    ((x + y) / √2) ^ 2 - ((y - x) / √2) ^ 2 = 2 * x * y := by
  field_simp
  rw [Real.sq_sqrt (by positivity)]
  ring

/-- The Ising energy of 2(zz − 1) bonds at −Jx·s(s − 1) each and one shared bond at −Jx·(s − 1)², minus the Néel energy of these 2zz − 1 bonds at −Jx·s² each, equals Jx·(2·zz·s − 1). -/
theorem broken_bond_energy_of_neighbouring_pair (s zz Jx : ℝ) (hs : 0 < s) (hzz : 0 < zz) (hJx : 0 < Jx) :
    (-2) * (zz - 1) * Jx * s * (s - 1) - Jx * (s - 1) ^ 2 + (2 * zz - 1) * Jx * s ^ 2 = Jx * (2 * zz * s - 1) := by
  ring

/-- On the simple cubic lattice, t1·Xs + t2·Ys + t3·Zs is the sum of the symmetric combination Xs + Ys + Zs with coefficient (t1 + t2 + t3)/3 and the two Eg combinations Xs − Ys and 2Zs − Xs − Ys with coefficients (t1 − t2)/2 and (2·t3 − t1 − t2)/6. -/
theorem cubic_raman_operator_splits_into_symmetric_and_eg_parts (Xs Ys Zs t1 t2 t3 : ℝ) :
    t1 * Xs + t2 * Ys + t3 * Zs = (t1 + t2 + t3) * (Xs + Ys + Zs) / 3 + (t1 - t2) * (Xs - Ys) / 2 + (2 * t3 - t1 - t2) * (2 * Zs - Xs - Ys) / 6 := by
  ring

end TwoMagnonRamanScatteringInA
